import Mathlib

/-!
# Thermal diffusion and a weak attraction between hard spheres

In a dilute classical binary gas, the unlike molecules have a hard core of diameter σ and attract each other outside it with the potential −ε(σ/r)⁶. In the first Chapman–Enskog approximation, the thermal diffusion factor contains the factor 6C* − 5, where C* = Ω₂/Ω₁ is a ratio of collision integrals of the unlike pair, each scaled to 1 for hard spheres.

At relative kinetic energy E, the transport cross-section is πσ²(1 + c ε/E) to first order in ε/E. The coefficient c is a series with the terms 8(j + 1)/((2j + 3)(2j + 5)(2j + 7)), where j = 0, 1, 2, … is the summation index.

The variable t is ε/(k_B T), the depth of the attraction at contact divided by the thermal energy. The collision integrals are taken to first order in t: Ω₁ = 1 + t/6 and Ω₂ = 1 + t/9.
-/

open Real

namespace ThermalDiffusionAndAWeakAttraction

/-- Each term of the series for c is a combination of two differences of reciprocals, with the coefficients −1/2 and 5/2. -/
theorem cross_section_series_term_partial_fractions (j : ℝ) (hne : (2 * j + 3) * (2 * j + 5) * (2 * j + 7) ≠ 0) (hne1 : 2 * j + 3 ≠ 0)
    (hne2 : 2 * j + 5 ≠ 0) (hne3 : 2 * j + 7 ≠ 0) :
    8 * (j + 1) / ((2 * j + 3) * (2 * j + 5) * (2 * j + 7)) = (-(1 / 2)) * (1 / (2 * j + 3) - 1 / (2 * j + 5)) + 5 / 2 * (1 / (2 * j + 5) - 1 / (2 * j + 7)) := by
  grind

/-- With the first-order expressions for Ω₁ and Ω₂, the factor 6C* − 5 equals 1 minus 2t times the derivative of ln Ω₁ with respect to t. -/
theorem thermal_diffusion_sign_factor_eq_log_slope (t : ℝ) (ht : 0 < t) :
    6 * (1 + t / 9) / (1 + t / 6) - 5 = 1 - 2 * t * deriv (fun t ↦ log (1 + t / 6)) t := by
  have hder : HasDerivAt (fun t ↦ log (1 + t / 6)) _ t :=
    (((hasDerivAt_id' _).div_const 6).const_add 1).log (by positivity)
  rw [hder.deriv]
  field_simp
  ring

end ThermalDiffusionAndAWeakAttraction
